import Mathlib

/-!
# Relative current noise of a thin-film transistor with noisy contacts versus channel length

A thin-film transistor operates in the linear regime at fixed gate voltage and drain voltage v. Its uniform channel has length x and resistance per length rr. The two contacts have total resistance rc, so the current is v/(rr·x + rc). It follows a small resistance fluctuation d instantly.

A channel slice of length ℓ has relative resistance noise a/ℓ, where a = α_H/(f·n·W), with Hooge parameter α_H, frequency f, sheet electron density n and width W. The contacts have total resistance noise spectral density sc. Both rc and sc are independent of x. Slices and contacts fluctuate independently, giving the resistance noise a·rr²·x + sc; thermal noise is excluded.

Φ denotes the current noise spectral density divided by the squared current. A channel of length l0 = rc/rr has the contacts' resistance, and one of length lc = sc/(a·rr²) has their resistance noise.
-/

open Real

namespace RelativeCurrentNoiseOfAThin

/-- At fixed voltage, the derivative of the current with respect to the resistance fluctuation d at d = 0, divided by the current, is −1/(rr·x + rc). -/
theorem relative_current_change_per_resistance_change (x rr rc v : ℝ) (hx : 0 < x) (hrr : 0 < rr) (hrc : 0 < rc) (hv : 0 < v)
    (hne : rr * x + rc + 0 ≠ 0) :
    deriv (fun d ↦ v / (rr * x + rc + d)) 0 / (v / (rr * x + rc)) = (-1) / (rr * x + rc) := by
  have hder : HasDerivAt (fun d ↦ v / (rr * x + rc + d)) _ 0 :=
    (hasDerivAt_const _ v).fun_div ((hasDerivAt_id' _).const_add (rr * x + rc)) (by positivity)
  rw [hder.deriv]
  field_simp
  ring

/-- The resistance noise a·rr²·x + sc, multiplied by the squared derivative of the current with respect to d at d = 0 and divided by the squared current, equals the resistance noise divided by the squared device resistance. -/
theorem relative_current_noise_eq_relative_resistance_noise (x a rr rc sc v : ℝ) (hx : 0 < x) (ha : 0 < a) (hrr : 0 < rr) (hrc : 0 < rc)
    (hsc : 0 < sc) (hv : 0 < v) (hne : rr * x + rc + 0 ≠ 0) :
    (deriv (fun d ↦ v / (rr * x + rc + d)) 0) ^ 2 * (a * rr ^ 2 * x + sc) / (v / (rr * x + rc)) ^ 2 = (a * rr ^ 2 * x + sc) / (rr * x + rc) ^ 2 := by
  have hder : HasDerivAt (fun d ↦ v / (rr * x + rc + d)) _ 0 :=
    (hasDerivAt_const _ v).fun_div ((hasDerivAt_id' _).const_add (rr * x + rc)) (by positivity)
  rw [hder.deriv]
  field_simp
  ring

/-- The relative noise Φ = (a·rr²·x + sc)/(rr·x + rc)² equals a·(x + lc)/(x + l0)², with lc = sc/(a·rr²) and l0 = rc/rr. -/
theorem relative_noise_in_terms_of_contact_lengths (x a rr rc sc : ℝ) (hx : 0 < x) (ha : 0 < a) (hrr : 0 < rr) (hrc : 0 < rc) (hsc : 0 < sc) :
    (a * rr ^ 2 * x + sc) / (rr * x + rc) ^ 2 = a * (x + sc / (a * rr ^ 2)) / (x + rc / rr) ^ 2 := by
  field_simp

/-- For noiseless contacts, Φ is the relative noise a/x of the channel alone times the square of x/(x + l0), the share of the voltage that drops across the channel. -/
theorem noiseless_contacts_noise_eq_channel_noise_mul_voltage_share_sq (x a l0 : ℝ) (hx : 0 < x) (ha : 0 < a) (hl0 : 0 < l0) :
    a * x / (x + l0) ^ 2 = a / x * (x / (x + l0)) ^ 2 := by
  field_simp

/-- The derivative of Φ with respect to the channel length x is a·(l0 − 2·lc − x)/(x + l0)³. -/
theorem deriv_relative_noise_wrt_channel_length (x a l0 lc : ℝ) (hx : 0 < x) (ha : 0 < a) (hl0 : 0 < l0) (hlc : 0 < lc) :
    deriv (fun x ↦ a * (x + lc) / (x + l0) ^ 2) x = a * (l0 - 2 * lc - x) / (x + l0) ^ 3 := by
  have hder : HasDerivAt (fun x ↦ a * (x + lc) / (x + l0) ^ 2) _ x :=
    (((hasDerivAt_id' _).add_const lc).const_mul a).fun_div (((hasDerivAt_id' _).add_const l0).fun_pow 2) (by positivity)
  rw [hder.deriv]
  field_simp
  ring

/-- For l0 ≠ lc, the expression a·(x + lc)/(x + l0)² for Φ takes the value a/(4·(l0 − lc)) at x = l0 − 2·lc. -/
theorem relative_noise_value_at_stationary_point (a l0 lc : ℝ) (ha : 0 < a) (hl0 : 0 < l0) (hlc : 0 < lc)
    (hne : (l0 - 2 * lc + l0) ^ 2 ≠ 0) (hne1 : 4 * (l0 - lc) ≠ 0) :
    a * (l0 - 2 * lc + lc) / (l0 - 2 * lc + l0) ^ 2 = a / (4 * (l0 - lc)) := by
  grind

/-- For noiseless contacts, the derivative of Φ with respect to the channel length vanishes at x = rc/rr, where channel and contacts have equal resistance. -/
theorem noiseless_contacts_noise_stationary_at_equal_resistances (a rr rc : ℝ) (ha : 0 < a) (hrr : 0 < rr) (hrc : 0 < rc) :
    deriv (fun x ↦ a * rr ^ 2 * x / (rr * x + rc) ^ 2) (rc / rr) = 0 := by
  have hder : HasDerivAt (fun x ↦ a * rr ^ 2 * x / (rr * x + rc) ^ 2) _ (rc / rr) :=
    ((hasDerivAt_id' _).const_mul (a * rr ^ 2)).fun_div ((((hasDerivAt_id' _).const_mul rr).add_const rc).fun_pow 2) (by positivity)
  rw [hder.deriv]
  field_simp
  ring

/-- The slope of Φ against channel length on logarithmic axes, x times the derivative of ln Φ with respect to x, is x/(x + lc) − 2·x/(x + l0). -/
theorem log_log_slope_of_relative_noise (x a l0 lc : ℝ) (hx : 0 < x) (ha : 0 < a) (hl0 : 0 < l0) (hlc : 0 < lc) :
    x * deriv (fun x ↦ log (a * (x + lc) / (x + l0) ^ 2)) x = x / (x + lc) - 2 * x / (x + l0) := by
  have hder : HasDerivAt (fun x ↦ log (a * (x + lc) / (x + l0) ^ 2)) _ x :=
    ((((hasDerivAt_id' _).add_const lc).const_mul a).fun_div (((hasDerivAt_id' _).add_const l0).fun_pow 2) (by positivity)).log (by positivity)
  rw [hder.deriv]
  field_simp
  ring

/-- The slope of Φ against channel length on logarithmic axes, plus one, equals (l0·lc + (2·l0 − lc)·x)/((x + lc)·(x + l0)). -/
theorem log_log_slope_add_one_eq_single_fraction (x a l0 lc : ℝ) (hx : 0 < x) (ha : 0 < a) (hl0 : 0 < l0) (hlc : 0 < lc) :
    x * deriv (fun x ↦ log (a * (x + lc) / (x + l0) ^ 2)) x + 1 = (l0 * lc + (2 * l0 - lc) * x) / ((x + lc) * (x + l0)) := by
  have hder : HasDerivAt (fun x ↦ log (a * (x + lc) / (x + l0) ^ 2)) _ x :=
    ((((hasDerivAt_id' _).add_const lc).const_mul a).fun_div (((hasDerivAt_id' _).add_const l0).fun_pow 2) (by positivity)).log (by positivity)
  rw [hder.deriv]
  field_simp
  ring

end RelativeCurrentNoiseOfAThin
